import Mathlib

/-!
# Rietveld scale factors and phase fractions in a two-phase ZrO₂ film

A fully crystalline ZrO₂ film contains randomly oriented, uniformly mixed monoclinic (m) and tetragonal (t) grains. Scattering is kinematic, without refraction or microabsorption. lam is the wavelength and th the Bragg angle θ. The scattering vector has length q = 4π·sin(th)/lam, and half its derivative with respect to th is dq/d(2θ). Averaging over orientations spreads a reflection, whose reciprocal-space integral carries the factor (2π)³, over a sphere of area 4πq².

Each phase's Rietveld scale factor S multiplies the squared structure factor of one cell, which has volume V and holds Z formula units. Weight fractions are then proportional to S·Z·V. With the normalised monoclinic scale factor s = Sₘ/(Sₘ + Sₜ) and the ratio r = ZₘVₘ/(ZₜVₜ), the monoclinic weight fraction is W = r·s/(1 + (r − 1)·s), which is taken as given here. All denominators are assumed nonzero.
-/

open Real

namespace RietveldScaleFactorsAndPhaseFractions

/-- For positive wavelength and Bragg angle, the orientation-averaging factor (2π)³/(4πq²), divided by dq/d(2θ), equals lam³/(16π·sin²θ·cos θ). -/
theorem powder_average_factor_in_two_theta (lam th : ℝ) (hlam : 0 < lam) (hth : 0 < th)
    (hne : deriv (fun th ↦ 4 * π * sin th / lam) th / 2 ≠ 0)
    (hne1 : 4 * π * (4 * π * sin th / lam) ^ 2 ≠ 0)
    (hne2 : 16 * π * (sin th) ^ 2 * cos th ≠ 0) :
    (2 * π) ^ 3 / (4 * π * (4 * π * sin th / lam) ^ 2) / (deriv (fun th ↦ 4 * π * sin th / lam) th / 2) = lam ^ 3 / (16 * π * (sin th) ^ 2 * cos th) := by
  have hder : HasDerivAt (fun th ↦ 4 * π * sin th / lam) _ th :=
    ((hasDerivAt_id' _).sin.const_mul (4 * π)).div_const lam
  rw [hder.deriv]
  field_simp
  ring

/-- For positive r and s, the monoclinic weight fraction W and the normalised scale factor s differ by W − s = (r − 1)·s·(1 − s)/(1 + (r − 1)·s). -/
theorem error_of_reading_scale_factor_as_weight_fraction (r s : ℝ) (hr : 0 < r) (hs : 0 < s) (hne : 1 + (r - 1) * s ≠ 0) :
    r * s / (1 + (r - 1) * s) - s = (r - 1) * s * (1 - s) / (1 + (r - 1) * s) := by
  grind

/-- For positive r and s, the derivative of the monoclinic weight fraction W with respect to s, at fixed r, is r/(1 + (r − 1)·s)². -/
theorem slope_of_weight_fraction_against_normalised_scale_factor (r s : ℝ) (hr : 0 < r) (hs : 0 < s) (hne : 1 + (r - 1) * s ≠ 0)
    (hne1 : (1 + (r - 1) * s) ^ 2 ≠ 0) :
    deriv (fun s ↦ r * s / (1 + (r - 1) * s)) s = r / (1 + (r - 1) * s) ^ 2 := by
  have hder : HasDerivAt (fun s ↦ r * s / (1 + (r - 1) * s)) _ s :=
    ((hasDerivAt_id' _).const_mul r).fun_div (((hasDerivAt_id' _).const_mul (r - 1)).const_add 1) hne
  rw [hder.deriv]
  ring

end RietveldScaleFactorsAndPhaseFractions
